import Mathlib

/-!
# Threshold recovery in an HfO₂ transistor: independent traps and serial steps

The threshold shift of an HfO₂ transistor recovers as its traps empty. Here t is the time since bias removal, P is the mean recovered fraction of the shift, and S = dP/d ln t = t·dP/dt.

In the first model, two initially filled traps empty independently, each in one irreversible step, at constant rates k1 and k2. Their shares of the initial shift are w and 1 − w. For a single such trap, x is its rate times t.

In the second model, one trap starts in configuration A, changes to B at rate 2k while keeping its charge, then empties at rate k. Here x = kt, so S = x·dP/dx. The probabilities of A and B are p_A = exp(−2x) and p_B = 2(exp(−x) − exp(−2x)), and P = 1 − p_A − p_B = (1 − exp(−x))².
-/

open Real

namespace ThresholdRecoveryInAnHfoTransistor

/-- For two independent traps with recovered fraction P = w(1 − exp(−k1·t)) + (1 − w)(1 − exp(−k2·t)), the slope S = t·dP/dt equals w·k1·t·exp(−k1·t) + (1 − w)·k2·t·exp(−k2·t). -/
theorem two_trap_recovery_log_time_slope (t k1 k2 w : ℝ) (ht : 0 < t) (hk1 : 0 < k1) (hk2 : 0 < k2) (hw : 0 < w) :
    t * deriv (fun t ↦ w * (1 - exp ((-k1) * t)) + (1 - w) * (1 - exp ((-k2) * t))) t = w * k1 * t * exp ((-k1) * t) + (1 - w) * k2 * t * exp ((-k2) * t) := by
  have hder : HasDerivAt (fun t ↦ w * (1 - exp ((-k1) * t)) + (1 - w) * (1 - exp ((-k2) * t))) _ t :=
    ((((hasDerivAt_id' _).const_mul (-k1)).exp.const_sub 1).const_mul w).fun_add ((((hasDerivAt_id' _).const_mul (-k2)).exp.const_sub 1).const_mul (1 - w))
  rw [hder.deriv]
  ring

/-- For x > 0, the slope S = x·exp(−x) of one single-step trap has derivative (1 − x)·exp(−x) with respect to x. -/
theorem derivative_of_single_step_trap_slope (x : ℝ) (hx : 0 < x) :
    deriv (fun x ↦ x * exp (-x)) x = (1 - x) * exp (-x) := by
  have hder : HasDerivAt (fun x ↦ x * exp (-x)) _ x :=
    (hasDerivAt_id' _).fun_mul (hasDerivAt_id' _).fun_neg.exp
  rw [hder.deriv]
  ring

/-- For x > 0, the probability p_A = exp(−2x) of configuration A satisfies the rate equation dp_A/dx = −2p_A. -/
theorem configuration_a_satisfies_rate_equation (x : ℝ) (hx : 0 < x) :
    deriv (fun x ↦ exp ((-2) * x)) x = (-2) * exp ((-2) * x) := by
  have hder : HasDerivAt (fun x ↦ exp ((-2) * x)) _ x :=
    ((hasDerivAt_id' _).const_mul (-2)).exp
  rw [hder.deriv]
  ring

/-- For x > 0, the probability p_B = 2(exp(−x) − exp(−2x)) of configuration B satisfies the rate equation dp_B/dx = 2p_A − p_B, with p_A = exp(−2x). -/
theorem configuration_b_satisfies_rate_equation (x : ℝ) (hx : 0 < x) :
    deriv (fun x ↦ 2 * (exp (-x) - exp ((-2) * x))) x = 2 * exp ((-2) * x) - 2 * (exp (-x) - exp ((-2) * x)) := by
  have hder : HasDerivAt (fun x ↦ 2 * (exp (-x) - exp ((-2) * x))) _ x :=
    ((hasDerivAt_id' _).fun_neg.exp.fun_sub ((hasDerivAt_id' _).const_mul (-2)).exp).const_mul 2
  rw [hder.deriv]
  ring

/-- For the trap with two serial steps and recovered fraction P = (1 − exp(−x))², the slope S = x·dP/dx equals 2x·exp(−x)(1 − exp(−x)) for x > 0. -/
theorem serial_step_recovery_log_time_slope (x : ℝ) (hx : 0 < x) :
    x * deriv (fun x ↦ (1 - exp (-x)) ^ 2) x = 2 * x * exp (-x) * (1 - exp (-x)) := by
  have hder : HasDerivAt (fun x ↦ (1 - exp (-x)) ^ 2) _ x :=
    ((hasDerivAt_id' _).fun_neg.exp.const_sub 1).fun_pow 2
  rw [hder.deriv]
  ring

end ThresholdRecoveryInAnHfoTransistor
